import Mathlib

/-!
# Bias of exponential extrapolation of power-law basis-set energies

Correlation energies at basis-set level X exceed their limit by A·X^(−p), with A, p > 0; u0, u1, u2 are these errors at X−1, X, X+1. Fitting L0 + bb·qq^j (j = −1, 0, 1) to the three energies gives Aitken's estimate of the limit: the middle energy plus K₀ = −(u2−u1)(u1−u0)/S, where S = u2−2u1+u0. Its error (the bias) divided by u1 is N/D, with h = 1/X, N = (1−h²)^(−p)−1 and D = (1+h)^(−p)+(1−h)^(−p)−2; ρ(k) is the h^(2k) coefficient of N divided by that of D. Asymptotically K₀ ≈ −p·u1/(p+1); pp is a trial exponent for rescaling K₀.

For generalized errors A·Y^(−p)·(1+cc/Y²), with shifted level Y = X+d, the coefficients gco, sco and κ are defined by
(u2−u0)/2 = −p·A·Y^(−p−1)·(1+gco/Y²+…),
S = p(p+1)·A·Y^(−p−2)·(1+sco/Y²+…),
−(p+1)K₀/p = A·Y^(−p)·(1+κ/Y²+…).
The series expansions are taken as given.
-/

open Real

namespace BiasOfExponentialExtrapolationOfPower

/-- Applied to the three values L0 + bb/qq, L0 + bb and L0 + bb·qq, with L0, bb, qq positive and a nonzero second difference, Aitken's formula returns the constant L0. -/
theorem aitken_recovers_constant_of_exponential_sequence (L0 bb qq : ℝ) (hL0 : 0 < L0) (hbb : 0 < bb) (hqq : 0 < qq)
    (hne : bb * qq - 2 * bb + bb / qq ≠ 0) :
    L0 + bb - (bb * qq - bb) * (bb - bb / qq) / (bb * qq - 2 * bb + bb / qq) = L0 := by
  grind

/-- For positive errors with S ≠ 0, adding K₀ to the middle error u1 gives the same result as adding the correction −(u2−u1)²/S to the last error u2. -/
theorem aitken_middle_and_last_point_forms_agree (u0 u1 u2 : ℝ) (hu0 : 0 < u0) (hu1 : 0 < u1) (hu2 : 0 < u2) (hne : u2 - 2 * u1 + u0 ≠ 0) :
    u1 - (u2 - u1) * (u1 - u0) / (u2 - 2 * u1 + u0) = u2 - (u2 - u1) ^ 2 / (u2 - 2 * u1 + u0) := by
  grind

/-- For positive errors with S ≠ 0, the bias u1 + K₀ of Aitken's estimate equals (u2·u0 − u1²)/S. -/
theorem aitken_bias_closed_form (u0 u1 u2 : ℝ) (hu0 : 0 < u0) (hu1 : 0 < u1) (hu2 : 0 < u2) (hne : u2 - 2 * u1 + u0 ≠ 0) :
    u1 - (u2 - u1) * (u1 - u0) / (u2 - 2 * u1 + u0) = (u2 * u0 - u1 ^ 2) / (u2 - 2 * u1 + u0) := by
  grind

/-- The difference of (p+1)/2 and (p+2)(p+3)/12, the h² coefficients of N and D relative to their leading terms, equals −p(p−1)/12. -/
theorem bias_fraction_second_order_coefficient (p : ℝ) (hp : 0 < p) :
    (p + 1) / 2 - (p + 2) * (p + 3) / 12 = (-p) * (p - 1) / 12 := by
  ring

/-- For positive p and k, the expression 2(p+k)(2k+1)/((p+2k)(p+2k+1)) for ρ(k+1)/ρ(k) equals 1 − p(p−1)/((p+2k)(p+2k+1)). -/
theorem successive_coefficient_ratio_identity (p k : ℝ) (hp : 0 < p) (hk : 0 < k) :
    2 * (p + k) * (2 * k + 1) / ((p + 2 * k) * (p + 2 * k + 1)) = 1 - p * (p - 1) / ((p + 2 * k) * (p + 2 * k + 1)) := by
  field_simp
  ring

/-- When both Aitken corrections are scaled by (p+1)/p, the error of the estimate from the last point equals that of the estimate from the middle point minus (u2−u1)/p. The errors u0, u1, u2 are positive and S ≠ 0. -/
theorem rescaled_last_point_error_eq_middle_sub_increment_div_p (p u0 u1 u2 : ℝ) (hp : 0 < p) (hu0 : 0 < u0) (hu1 : 0 < u1) (hu2 : 0 < u2)
    (hne : u2 - 2 * u1 + u0 ≠ 0) :
    u2 - (p + 1) / p * (u2 - u1) ^ 2 / (u2 - 2 * u1 + u0) = u1 - (p + 1) / p * (u2 - u1) * (u1 - u0) / (u2 - 2 * u1 + u0) - (u2 - u1) / p := by
  grind

/-- For positive p and pp, the expression 1 − p(pp+1)/(pp(p+1)), the asymptotic fraction of the middle error left when K₀ is scaled by (pp+1)/pp, equals (pp−p)/(pp(p+1)). -/
theorem residual_fraction_with_trial_exponent (p pp : ℝ) (hp : 0 < p) (hpp : 0 < pp) :
    1 - p * (pp + 1) / (pp * (p + 1)) = (pp - p) / (pp * (p + 1)) := by
  field_simp
  ring

/-- For positive p and cc and the given values of gco and sco, the coefficient κ = 2·gco − sco − (p+1)²/4 of the rescaled correction equals (p−1)/12 + (p−1)(p+2)·cc/(p(p+1)). -/
theorem rescaled_correction_second_order_coefficient (p cc gco sco : ℝ) (hp : 0 < p) (hcc : 0 < cc)
    (egco : gco = (p + 1) * (p + 2) / 6 + (p + 2) * cc / p)
    (esco : sco = (p + 2) * (p + 3) * (1 / 12 + cc / (p * (p + 1)))) :
    2 * gco - sco - (p + 1) ^ 2 / 4 = (p - 1) / 12 + (p - 1) * (p + 2) * cc / (p * (p + 1)) := by
  subst esco egco
  field_simp
  ring

/-- For positive p and cc and the given values of gco and sco, cc − κ with κ = 2·gco − sco − (p+1)²/4 equals 2·cc/(p(p+1)) − (p−1)/12. This is the coefficient of A·Y^(−p−2) in the error of the rescaled middle-point estimate. -/
theorem rescaled_estimate_leading_error_coefficient (p cc gco sco : ℝ) (hp : 0 < p) (hcc : 0 < cc)
    (egco : gco = (p + 1) * (p + 2) / 6 + (p + 2) * cc / p)
    (esco : sco = (p + 2) * (p + 3) * (1 / 12 + cc / (p * (p + 1)))) :
    cc - (2 * gco - sco - (p + 1) ^ 2 / 4) = 2 * cc / (p * (p + 1)) - (p - 1) / 12 := by
  subst esco egco
  field_simp
  ring

end BiasOfExponentialExtrapolationOfPower
